import Mathlib

/-!
# Driving force and speed of a grey-tin front in tin-germanium

Grey tin containing dissolved germanium grows into white tin of the same composition at absolute temperature Tt. The germanium mole fraction is cc, and Tp is the equilibrium temperature of pure tin. Pure tin releases the enthalpy el per mole on turning grey. The molar Gibbs energy of dissolved germanium is lower by ag in the grey lattice than in the white one. Both el and ag are constant, and mixing is ideal. The driving force is the molar Gibbs energy of white tin minus that of grey tin; it vanishes at the alloy's equilibrium temperature T₀ = Tp·((1 − cc)·el + cc·ag)/((1 − cc)·el).

For a driving force small against RT, the front speed is taken as proportional to s·exp(−q·s). Here s = 1/T − 1/T₀, with T the absolute temperature, and q = Q/R, with Q the constant molar barrier to atom transfer and R the gas constant.
-/

open Real

namespace DrivingForceAndSpeedOfA

/-- The driving force, written as the sum of its tin and germanium parts, equals (1 − cc)·el + cc·ag times (1 − Tt/T₀), with T₀ written out. -/
theorem driving_force_in_terms_of_alloy_equilibrium_temperature (cc el ag Tt Tp : ℝ) (hcc : 0 < cc) (hel : 0 < el) (hag : 0 < ag) (hTt : 0 < Tt)
    (hTp : 0 < Tp) (hne : Tp * ((1 - cc) * el + cc * ag) ≠ 0) :
    (1 - cc) * el * (1 - Tt / Tp) + cc * ag = ((1 - cc) * el + cc * ag) * (1 - Tt * (1 - cc) * el / (Tp * ((1 - cc) * el + cc * ag))) := by
  grind

/-- The derivative of the front speed with respect to s, up to the constant prefactor, is exp(−q·s)·(1 − q·s). -/
theorem deriv_front_speed_wrt_inverse_temperature_difference (s q : ℝ) (hs : 0 < s) (hq : 0 < q) :
    deriv (fun s ↦ s * exp ((-q) * s)) s = exp ((-q) * s) * (1 - q * s) := by
  have hder : HasDerivAt (fun s ↦ s * exp ((-q) * s)) _ s :=
    (hasDerivAt_id' _).fun_mul ((hasDerivAt_id' _).const_mul (-q)).exp
  rw [hder.deriv]
  ring

end DrivingForceAndSpeedOfA
